# Zero-temperature gap equation: only the normal solution for a positive semidefinite interaction with all ξₖ ≠ 0, and gaps of opposite sign for two bands with purely interband repulsion

Starting an iterative solution of a multiband gap equation means choosing the relative signs of the initial gaps. Let positive elements of the pairing matrix stand for repulsion. If no level lies at the Fermi energy, a pairing matrix with real nonnegative elements allows a nonzero solution only when two of the gaps differ in phase by more than 90° (for real gaps, have opposite signs), and a positive semidefinite pairing matrix allows none.

```lean
import Mathlib

open Matrix
open scoped ComplexOrder

namespace RepulsiveGapEquation

noncomputable section

variable {n : Type*} [Fintype n]

/-- The quasiparticle energy `√(ξ² + |Δ|²)` of a level with energy `ξ` and complex gap `Δ`. -/
def quasiEnergy (ξ : ℝ) (Δ : ℂ) : ℝ := Real.sqrt (ξ ^ 2 + ‖Δ‖ ^ 2)

/-- The zero-temperature gap equation for gaps `Δ` and pair amplitudes `F`:
`Δ_k = 2 E_k F_k` and `Δ_k = -∑ V_kl F_l`. -/
structure GapSolution (V : Matrix n n ℂ) (ξ : n → ℝ) (Δ F : n → ℂ) : Prop where
  amplitude : ∀ k, Δ k = 2 * (quasiEnergy (ξ k) (Δ k) : ℂ) * F k
  selfConsistent : ∀ k, Δ k = -∑ l, V k l * F l

/-- The pairing matrix of two bands coupled only by the interband interaction `U`. -/
def interband (U : ℝ) : Matrix (Fin 2) (Fin 2) ℂ := !![0, (U : ℂ); (U : ℂ), 0]

/-- A level away from the Fermi energy has positive quasiparticle energy. -/
theorem quasiEnergy_pos {ξ : ℝ} (hξ : ξ ≠ 0) (Δ : ℂ) : 0 < quasiEnergy ξ Δ := by
  unfold quasiEnergy
  apply Real.sqrt_pos.mpr
  positivity

/-- A nonzero gap raises the quasiparticle energy above `|ξ|`. -/
theorem abs_lt_quasiEnergy (ξ : ℝ) {Δ : ℂ} (hΔ : Δ ≠ 0) : |ξ| < quasiEnergy ξ Δ := by
  unfold quasiEnergy
  apply Real.lt_sqrt_of_sq_lt
  have h : 0 < ‖Δ‖ := norm_pos_iff.mpr hΔ
  rw [sq_abs]
  nlinarith [pow_pos h 2]

/-- Away from the Fermi energy, eliminating the pair amplitudes gives the usual gap equation
`Δ_k = -∑ V_kl Δ_l / (2 E_l)`. -/
theorem gap_equation_iff (V : Matrix n n ℂ) {ξ : n → ℝ} (hξ : ∀ k, ξ k ≠ 0) (Δ : n → ℂ) :
    (∃ F, GapSolution V ξ Δ F) ↔
      ∀ k, Δ k = -∑ l, V k l * (Δ l / (2 * (quasiEnergy (ξ l) (Δ l) : ℂ))) := by
  have hE : ∀ l, (quasiEnergy (ξ l) (Δ l) : ℂ) ≠ 0 := fun l =>
    Complex.ofReal_ne_zero.mpr (quasiEnergy_pos (hξ l) (Δ l)).ne'
  constructor
  · rintro ⟨F, h⟩ k
    have hF : ∀ l, F l = Δ l / (2 * (quasiEnergy (ξ l) (Δ l) : ℂ)) := by
      intro l
      rw [eq_div_iff (mul_ne_zero two_ne_zero (hE l))]
      linear_combination -(h.amplitude l)
    exact (h.selfConsistent k).trans (by simp only [hF])
  · intro h
    refine ⟨fun l => Δ l / (2 * (quasiEnergy (ξ l) (Δ l) : ℂ)), ⟨fun k => ?_, h⟩⟩
    have := hE k
    field_simp

/-- In any solution the interaction form of the pair amplitudes is
`F† V F = -∑ 2 E_k |F_k|²`. -/
theorem pairing_balance {V : Matrix n n ℂ} {ξ : n → ℝ} {Δ F : n → ℂ}
    (h : GapSolution V ξ Δ F) :
    star F ⬝ᵥ (V *ᵥ F) =
      -((∑ k, 2 * quasiEnergy (ξ k) (Δ k) * ‖F k‖ ^ 2 : ℝ) : ℂ) := by
  have hV : V *ᵥ F = -Δ := by
    funext k
    simp only [Matrix.mulVec, dotProduct, Pi.neg_apply]
    linear_combination h.selfConsistent k
  rw [hV]
  simp only [dotProduct, Pi.star_apply, Pi.neg_apply]
  push_cast
  rw [← Finset.sum_neg_distrib]
  refine Finset.sum_congr rfl fun k _ => ?_
  have hc : star (F k) * F k = (‖F k‖ : ℂ) ^ 2 := Complex.conj_mul' (F k)
  linear_combination (-star (F k)) * h.amplitude k
    - 2 * (quasiEnergy (ξ k) (Δ k) : ℂ) * hc

/-- For a positive semidefinite pairing matrix and levels away from the Fermi energy, all gaps
and all pair amplitudes vanish. -/
theorem no_pairing_of_posSemidef {V : Matrix n n ℂ} (hV : V.PosSemidef) {ξ : n → ℝ}
    (hξ : ∀ k, ξ k ≠ 0) {Δ F : n → ℂ} (h : GapSolution V ξ Δ F) : Δ = 0 ∧ F = 0 := by
  have h1 := hV.dotProduct_mulVec_nonneg F
  rw [pairing_balance h, ← Complex.ofReal_neg, Complex.zero_le_real] at h1
  have hE : ∀ k, 0 < quasiEnergy (ξ k) (Δ k) := fun k => quasiEnergy_pos (hξ k) (Δ k)
  have hnn : ∀ k ∈ Finset.univ, 0 ≤ 2 * quasiEnergy (ξ k) (Δ k) * ‖F k‖ ^ 2 := fun k _ =>
    mul_nonneg (by linarith [hE k]) (sq_nonneg _)
  -- a sum of nonnegative terms that is not positive vanishes term by term
  have hsum := le_antisymm (by linarith) (Finset.sum_nonneg hnn)
  have hF : ∀ k, F k = 0 := by
    intro k
    have hk := (Finset.sum_eq_zero_iff_of_nonneg hnn).mp hsum k (Finset.mem_univ k)
    rcases mul_eq_zero.mp hk with h2 | h2
    · linarith [hE k]
    · exact norm_eq_zero.mp (pow_eq_zero_iff two_ne_zero |>.mp h2)
  refine ⟨funext fun k => ?_, funext hF⟩
  rw [h.amplitude k, hF k, mul_zero, Pi.zero_apply]

/-- If all pairing matrix elements are real and nonnegative and all levels lie away from the Fermi
energy, a nonzero solution contains two gaps with `Re (Δ_k* Δ_l) < 0`. -/
theorem gap_changes_sign {W : Matrix n n ℝ} (hW : ∀ k l, 0 ≤ W k l) {ξ : n → ℝ}
    (hξ : ∀ k, ξ k ≠ 0) {Δ F : n → ℂ}
    (h : GapSolution (W.map (fun x => (x : ℂ))) ξ Δ F) (hne : Δ ≠ 0) :
    ∃ k l, (star (Δ k) * Δ l).re < 0 := by
  by_contra! hcon
  apply hne
  funext k
  -- the sign condition on `Re (Δ_k* Δ_l)` carries over to `Re (Δ_k* F_l)`
  have hF : ∀ l, 0 ≤ (star (Δ k) * F l).re := by
    intro l
    have e : star (Δ k) * Δ l =
        ((2 * quasiEnergy (ξ l) (Δ l) : ℝ) : ℂ) * (star (Δ k) * F l) := by
      push_cast
      linear_combination star (Δ k) * h.amplitude l
    have h1 := hcon k l
    rw [e, Complex.re_ofReal_mul] at h1
    exact nonneg_of_mul_nonneg_right h1 (by linarith [quasiEnergy_pos (hξ l) (Δ l)])
  have e : ((‖Δ k‖ ^ 2 : ℝ) : ℂ) = -∑ l, (W k l : ℂ) * (star (Δ k) * F l) := by
    calc ((‖Δ k‖ ^ 2 : ℝ) : ℂ) = star (Δ k) * Δ k := by
          rw [Complex.ofReal_pow]
          exact (Complex.conj_mul' (Δ k)).symm
      _ = star (Δ k) * (-∑ l, (W k l : ℂ) * F l) :=
          congrArg (fun z => star (Δ k) * z) (h.selfConsistent k)
      _ = -∑ l, (W k l : ℂ) * (star (Δ k) * F l) := by
          rw [mul_neg, Finset.mul_sum]
          exact congrArg Neg.neg (Finset.sum_congr rfl fun l _ => by ring)
  have e2 := congrArg Complex.re e
  simp only [Complex.ofReal_re, Complex.neg_re, Complex.re_sum, Complex.re_ofReal_mul] at e2
  have hs : 0 ≤ ∑ l, W k l * (star (Δ k) * F l).re :=
    Finset.sum_nonneg fun l _ => mul_nonneg (hW k l) (hF l)
  have hz : ‖Δ k‖ ^ 2 = 0 := le_antisymm (by linarith) (sq_nonneg _)
  exact norm_eq_zero.mp (pow_eq_zero_iff two_ne_zero |>.mp hz)

/-- For interband repulsion `U > 0`, every nonzero solution has `Δ₀* Δ₁` real and negative, and
its quasiparticle energies satisfy `4 E₀ E₁ = U²`. -/
theorem interband_opposite_sign {U : ℝ} (hU : 0 < U) {ξ : Fin 2 → ℝ} {Δ F : Fin 2 → ℂ}
    (h : GapSolution (interband U) ξ Δ F) (hne : Δ ≠ 0) :
    star (Δ 0) * Δ 1 < 0 ∧
      4 * quasiEnergy (ξ 0) (Δ 0) * quasiEnergy (ξ 1) (Δ 1) = U ^ 2 := by
  have hUc : (U : ℂ) ≠ 0 := Complex.ofReal_ne_zero.mpr hU.ne'
  have s0 : Δ 0 = -((U : ℂ) * F 1) := by
    simpa [interband, Fin.sum_univ_two] using h.selfConsistent 0
  have s1 : Δ 1 = -((U : ℂ) * F 0) := by
    simpa [interband, Fin.sum_univ_two] using h.selfConsistent 1
  -- eliminate the pair amplitudes
  have r0 : (U : ℂ) * Δ 0 = -(2 * (quasiEnergy (ξ 0) (Δ 0) : ℂ) * Δ 1) := by
    linear_combination (U : ℂ) * h.amplitude 0 + 2 * (quasiEnergy (ξ 0) (Δ 0) : ℂ) * s1
  have r1 : (U : ℂ) * Δ 1 = -(2 * (quasiEnergy (ξ 1) (Δ 1) : ℂ) * Δ 0) := by
    linear_combination (U : ℂ) * h.amplitude 1 + 2 * (quasiEnergy (ξ 1) (Δ 1) : ℂ) * s0
  have h0 : Δ 0 ≠ 0 := by
    intro hz
    rw [hz, mul_zero, neg_zero] at r1
    have h1 := (mul_eq_zero.mp r1).resolve_left hUc
    exact hne (funext (Fin.forall_fin_two.mpr ⟨hz, h1⟩))
  have h1 : Δ 1 ≠ 0 := by
    intro hz
    rw [hz, mul_zero, neg_zero] at r0
    exact h0 ((mul_eq_zero.mp r0).resolve_left hUc)
  have hE : 0 < quasiEnergy (ξ 1) (Δ 1) :=
    (abs_nonneg _).trans_lt (abs_lt_quasiEnergy (ξ 1) h1)
  constructor
  · obtain ⟨t, ht, hUt⟩ : ∃ t : ℝ, 0 < t ∧ U * t = 2 * quasiEnergy (ξ 1) (Δ 1) :=
      ⟨2 * quasiEnergy (ξ 1) (Δ 1) / U, div_pos (by linarith) hU, by field_simp⟩
    have hUt' : (U : ℂ) * (t : ℂ) = 2 * (quasiEnergy (ξ 1) (Δ 1) : ℂ) := by
      exact_mod_cast hUt
    have hc : star (Δ 0) * Δ 0 = (‖Δ 0‖ : ℂ) ^ 2 := Complex.conj_mul' (Δ 0)
    have e : star (Δ 0) * Δ 1 = ((-(t * ‖Δ 0‖ ^ 2) : ℝ) : ℂ) := by
      apply mul_left_cancel₀ hUc
      push_cast
      linear_combination star (Δ 0) * r1 - 2 * (quasiEnergy (ξ 1) (Δ 1) : ℂ) * hc
        + (‖Δ 0‖ : ℂ) ^ 2 * hUt'
    have hneg : -(t * ‖Δ 0‖ ^ 2) < 0 :=
      neg_lt_zero.mpr (mul_pos ht (pow_pos (norm_pos_iff.mpr h0) 2))
    rw [e]
    exact_mod_cast hneg
  · have hc : 4 * (quasiEnergy (ξ 0) (Δ 0) : ℂ) * (quasiEnergy (ξ 1) (Δ 1) : ℂ)
        = (U : ℂ) ^ 2 := by
      apply mul_right_cancel₀ h0
      linear_combination -(U : ℂ) * r0 + 2 * (quasiEnergy (ξ 0) (Δ 0) : ℂ) * r1
    exact_mod_cast hc

/-- Two bands with the same energy `ξ` and interband repulsion `U > 0` admit a nonzero solution
of the gap equation exactly when `2|ξ| < U`. -/
theorem interband_pairing_iff {U : ℝ} (hU : 0 < U) (ξ : ℝ) :
    (∃ Δ F, Δ ≠ 0 ∧ GapSolution (interband U) (fun _ => ξ) Δ F) ↔ 2 * |ξ| < U := by
  constructor
  · rintro ⟨Δ, F, hne, h⟩
    obtain ⟨hs, hE⟩ := interband_opposite_sign hU h hne
    have h0 : Δ 0 ≠ 0 := fun hz => by simp [hz] at hs
    have h1 : Δ 1 ≠ 0 := fun hz => by simp [hz] at hs
    have g0 := abs_lt_quasiEnergy ξ h0
    have g1 := abs_lt_quasiEnergy ξ h1
    have g := mul_lt_mul'' g0 g1 (abs_nonneg ξ) (abs_nonneg ξ)
    by_contra hcon
    nlinarith [abs_nonneg ξ]
  · intro hξ
    have hpos : 0 < U ^ 2 / 4 - ξ ^ 2 := by
      nlinarith [abs_nonneg ξ, sq_abs ξ]
    -- opposite gaps `d` and `-d` with quasiparticle energy `U / 2`
    obtain ⟨d, hd, hd2⟩ : ∃ d : ℝ, 0 < d ∧ d ^ 2 = U ^ 2 / 4 - ξ ^ 2 :=
      ⟨Real.sqrt (U ^ 2 / 4 - ξ ^ 2), Real.sqrt_pos.mpr hpos, Real.sq_sqrt hpos.le⟩
    have hUc : (U : ℂ) ≠ 0 := Complex.ofReal_ne_zero.mpr hU.ne'
    have hE : ∀ z : ℂ, ‖z‖ = d → quasiEnergy ξ z = U / 2 := by
      intro z hz
      unfold quasiEnergy
      rw [hz, hd2, show ξ ^ 2 + (U ^ 2 / 4 - ξ ^ 2) = (U / 2) ^ 2 by ring]
      exact Real.sqrt_sq (by linarith)
    have n0 : ‖(d : ℂ)‖ = d := by
      rw [Complex.norm_real, Real.norm_eq_abs, abs_of_pos hd]
    have n1 : ‖-(d : ℂ)‖ = d := by rw [norm_neg, n0]
    refine ⟨![(d : ℂ), -(d : ℂ)], ![(d : ℂ) / U, -((d : ℂ) / U)], ?_, ?_, ?_⟩
    · intro hz
      have hz0 : (d : ℂ) = 0 := congrFun hz 0
      exact hd.ne' (Complex.ofReal_eq_zero.mp hz0)
    · refine Fin.forall_fin_two.mpr ⟨?_, ?_⟩
      · change (d : ℂ) = 2 * (quasiEnergy ξ (d : ℂ) : ℂ) * ((d : ℂ) / U)
        rw [hE _ n0]
        push_cast
        field_simp
      · change -(d : ℂ) = 2 * (quasiEnergy ξ (-(d : ℂ)) : ℂ) * (-((d : ℂ) / U))
        rw [hE _ n1]
        push_cast
        field_simp
    · have hc : (U : ℂ) * ((d : ℂ) / U) = d := by field_simp
      refine Fin.forall_fin_two.mpr ⟨?_, ?_⟩
      · rw [Fin.sum_univ_two]
        change (d : ℂ) = -(0 * ((d : ℂ) / U) + (U : ℂ) * (-((d : ℂ) / U)))
        linear_combination -hc
      · rw [Fin.sum_univ_two]
        change -(d : ℂ) = -((U : ℂ) * ((d : ℂ) / U) + 0 * (-((d : ℂ) / U)))
        linear_combination hc

end

end RepulsiveGapEquation
```

```lean
#print axioms RepulsiveGapEquation.gap_equation_iff
#print axioms RepulsiveGapEquation.no_pairing_of_posSemidef
#print axioms RepulsiveGapEquation.gap_changes_sign
#print axioms RepulsiveGapEquation.interband_pairing_iff
```

```
'RepulsiveGapEquation.gap_equation_iff' depends on axioms: [propext, Classical.choice, Quot.sound]
'RepulsiveGapEquation.no_pairing_of_posSemidef' depends on axioms: [propext, Classical.choice, Quot.sound]
'RepulsiveGapEquation.gap_changes_sign' depends on axioms: [propext, Classical.choice, Quot.sound]
'RepulsiveGapEquation.interband_pairing_iff' depends on axioms: [propext, Classical.choice, Quot.sound]
```

## Gaps, pair amplitudes and the sign of V

The model is a finite set of levels k with energies ξₖ measured from the chemical potential, complex gaps Δₖ and quasiparticle energies

Eₖ = √(ξₖ² + |Δₖ|²),

written `quasiEnergy` in the file. A `GapSolution` consists of gaps Δ and pair amplitudes F with

Δₖ = 2Eₖ Fₖ and Δₖ = −∑ₗ Vₖₗ Fₗ.

Here Fₖ stands for the anomalous average of a pair in level k. With this sign convention, positive elements of V are repulsive. If every ξₖ is nonzero, then every Eₖ is positive (`quasiEnergy_pos`), and one may insert Fₗ = Δₗ/(2Eₗ). This gives the usual form, and `gap_equation_iff` proves the equivalence:

Δₖ = −∑ₗ Vₖₗ Δₗ/(2Eₗ).

The gap equation itself is assumed, not derived from a Hamiltonian. The ξₖ are fixed inputs, so the chemical potential is not adjusted to a particle number, and the temperature is zero.

Another model would take the quotient form as the definition and leave out F. A level with ξₗ = Δₗ = 0 would then contribute 0/0, which Lean evaluates to 0, and that convention would silently set its pair amplitude to zero. With F kept as a variable, the equation Δₗ = 2Eₗ Fₗ leaves the amplitude of such a level free, so that only self-consistency can restrict it, and the hypothesis ξₖ ≠ 0 visibly excludes this case.

## Positive semidefinite V leaves only the normal state

Let ∗ denote complex conjugation. The two equations together say (VF)ₖ = −Δₖ = −2Eₖ Fₖ. Multiplying by Fₖ∗ and summing over k gives `pairing_balance`:

F†VF = −∑ₖ 2Eₖ |Fₖ|².

In the proof, `hV` is the statement VF = −Δ, and the two sums are then compared term by term.

`no_pairing_of_posSemidef` assumes that V is positive semidefinite, which in Mathlib includes being Hermitian; a real symmetric positive semidefinite matrix is a special case. The left side is then at least zero and the right side at most zero, so both vanish. A vanishing sum of nonnegative terms has only vanishing terms, which is the step with `Finset.sum_eq_zero_iff_of_nonneg`. The theorem also assumes that every ξₖ is nonzero, so Eₖ > 0. Hence every Fₖ is zero, and Δₖ = 2Eₖ Fₖ is zero too. The assumption on ξₖ is needed only for the amplitudes: even without it, 2Eₖ |Fₖ|² = 0 means that Eₖ or Fₖ is zero, and either way Δₖ = 0. The Lean theorem does not state this stronger form.

## Nonnegative matrix elements force opposing gaps

`gap_changes_sign` puts a different condition on the interaction: each element Wₖₗ is real and nonnegative, while W need not be positive semidefinite or even symmetric. If again every ξₖ is nonzero, a nonzero solution contains gaps with

Re(Δₖ∗ Δₗ) < 0.

For real gaps this means opposite signs. The indices k and l must differ, because Δₖ∗ Δₖ = |Δₖ|² is never negative; a single level therefore has no nonzero solution.

The proof is by contradiction. Suppose that Re(Δₖ∗ Δₗ) ≥ 0 for all k and l. Because Δₖ∗ Δₗ = 2Eₗ Δₖ∗ Fₗ with Eₗ > 0, also Re(Δₖ∗ Fₗ) ≥ 0, which is `hF` in this proof. Multiplying the self-consistency equation by Δₖ∗ and taking the real part gives

|Δₖ|² = −∑ₗ Wₖₗ Re(Δₖ∗ Fₗ) ≤ 0.

Hence Δₖ = 0 for every k, contrary to the assumption of a nonzero solution.

In simulation practice this matters for the initial guess. In this finite mean-field model with nonnegative W, plain iteration from all-positive gaps keeps the gaps free of relative signs at every step, so it cannot converge to a nonzero solution.

## Two bands coupled by repulsion

The matrix `interband U` has zero diagonal and off-diagonal elements U. Each band is represented by one level, numbered 0 or 1. For U > 0, `interband_opposite_sign` states that every nonzero solution satisfies

Δ₀∗ Δ₁ < 0 and 4E₀E₁ = U².

The order on complex numbers used here makes the first relation say that the product is real and negative: the two phases differ by π. No condition on ξ is needed.

Self-consistency reads Δ₀ = −UF₁ and Δ₁ = −UF₀. Eliminating F gives the relations `r0` and `r1`:

UΔ₀ = −2E₀Δ₁,
UΔ₁ = −2E₁Δ₀.

If one gap vanished, so would the other; both are therefore nonzero, and E₁ > 0. Multiplying the second relation by Δ₀∗ and dividing by U gives

Δ₀∗ Δ₁ = −(2E₁/U)|Δ₀|² < 0.

Inserting the second relation into the first gives U²Δ₀ = 4E₀E₁Δ₀, and Δ₀ cancels.

## The threshold for equal band energies

For U > 0 and ξ₀ = ξ₁ = ξ, `interband_pairing_iff` states that a nonzero solution exists exactly when 2|ξ| < U. This threshold belongs to one level per band, not to bands with a continuous density of states.

A nonzero gap raises the quasiparticle energy above |ξ| (`abs_lt_quasiEnergy`), so a nonzero solution requires

U² = 4E₀E₁ > 4ξ².

Conversely, if 2|ξ| < U, set

d = √(U²/4 − ξ²), Δ = (d, −d), F = (d/U, −d/U).

Both quasiparticle energies equal U/2. Then 2E₀F₀ = d = −UF₁ and 2E₁F₁ = −d = −UF₀, so both defining equations hold. The last part of the proof supplies these vectors and checks the equations band by band.
